import Mathlib

/-!
# Surface displacement and depletion term of a fully depleted cylindrical wire

A long semiconductor wire of radius a and permittivity es is surrounded by an insulator of thickness t and permittivity eo, and then by a coaxial gate. The wire is fully depleted: ionised donors give it the uniform positive charge density rho, and the charge of the mobile carriers is neglected. The insulator and its interfaces hold no charge.

At distance r from the axis, the potential in the wire relative to the axis is −rho·r²/(4·es). The depletion term is the electrostatic potential drop from the axis to the gate, without contact potentials. It is the sum of the drop in the wire, rho·a²/(4·es), and the drop in the insulator, rho·a²·log(1 + t/a)/(2·eo), where log is the natural logarithm.
-/

open Real

namespace SurfaceDisplacementAndDepletionTermOf

/-- For the parabolic potential in the wire, the radial electric displacement on the semiconductor side of the surface, −es times the derivative of the potential with respect to r at r = a, equals rho·a/2. -/
theorem surface_displacement_from_parabolic_potential (rho a es : ℝ) (hrho : 0 < rho) (ha : 0 < a) (hes : 0 < es) :
    (-es) * deriv (fun r ↦ (-rho) * r ^ 2 / (4 * es)) a = rho * a / 2 := by
  have hder : HasDerivAt (fun r ↦ (-rho) * r ^ 2 / (4 * es)) _ a :=
    (((hasDerivAt_id' _).fun_pow 2).const_mul (-rho)).div_const (4 * es)
  rw [hder.deriv]
  field_simp
  ring

/-- The derivative of the depletion term with respect to the wire radius a, at fixed charge density, insulator thickness and permittivities, is rho·a/(2·es) + rho/(2·eo)·(2·a·log(1 + t/a) − a·t/(a + t)). -/
theorem deriv_depletion_term_wrt_radius (rho a t es eo : ℝ) (hrho : 0 < rho) (ha : 0 < a) (ht : 0 < t) (hes : 0 < es)
    (heo : 0 < eo) :
    deriv (fun a ↦ rho * a ^ 2 / (4 * es) + rho * a ^ 2 * log (1 + t / a) / (2 * eo)) a = rho * a / (2 * es) + rho / (2 * eo) * (2 * a * log (1 + t / a) - a * t / (a + t)) := by
  have hder : HasDerivAt (fun a ↦ rho * a ^ 2 / (4 * es) + rho * a ^ 2 * log (1 + t / a) / (2 * eo)) _ a :=
    ((((hasDerivAt_id' _).fun_pow 2).const_mul rho).div_const (4 * es)).fun_add (((((hasDerivAt_id' _).fun_pow 2).const_mul rho).fun_mul ((((hasDerivAt_const _ t).fun_div (hasDerivAt_id' _) (by positivity)).const_add 1).log (by positivity))).div_const (2 * eo))
  rw [hder.deriv]
  field_simp
  ring

end SurfaceDisplacementAndDepletionTermOf
